import Mathlib

/-!
# Electron temperature and added metal vapour in an ionised sputtering discharge

A steady, uniform, quasi-neutral plasma contains a process gas and a metal vapour. Electron impact on ground-state atoms produces singly charged ions, with a rate coefficient proportional to exp(−E/T) for ionisation energy E. Ions are lost only at the walls, each species at its own Bohm speed, proportional to √T. The gas density and the effective length (plasma volume over effective loss area) are fixed.

T is the electron temperature as an energy, and t0 is its value with the gas alone. a is the ionisation energy, of either species in the first theorem and of the gas in the second; b is that of the metal. The amount of metal is measured by R, the metal-to-gas ratio of neutral density times rate coefficient over Bohm speed, taken at t0. The balance of ionisation and wall loss gives R as the function of T differentiated in the second theorem.
-/

open Real

namespace ElectronTemperatureAndAddedMetalVapour

/-- The ratio of ionisation rate coefficient to Bohm speed, proportional to exp(−a/T)/√T, has the logarithmic derivative (a − T/2)/T² with respect to the electron temperature T. -/
theorem log_deriv_rate_coefficient_over_bohm_speed (T a : ℝ) (hT : 0 < T) (ha : 0 < a) :
    deriv (fun T ↦ exp ((-a) / T) / √T) T / (exp ((-a) / T) / √T) = (a - T / 2) / T ^ 2 := by
  have hder : HasDerivAt (fun T ↦ exp ((-a) / T) / √T) _ T :=
    ((hasDerivAt_const _ (-a)).fun_div (hasDerivAt_id' _) (by positivity)).exp.fun_div ((hasDerivAt_id' _).sqrt (by positivity)) (by positivity)
  rw [hder.deriv]
  field_simp
  rw [Real.sq_sqrt (by positivity)]
  ring

/-- The metal-to-gas ratio R for which ionisation balances wall loss at electron temperature T has the derivative −(a − t0/2)/t0² with respect to T at T = t0. The metal's ionisation energy b does not enter this value. -/
theorem deriv_metal_ratio_at_gas_only_temperature (t0 a b : ℝ) (ht0 : 0 < t0) (ha : 0 < a) (hb : 0 < b) :
    deriv (fun T ↦ (1 - exp (a / t0 - a / T) * √(t0 / T)) / (exp (b / t0 - b / T) * √(t0 / T))) t0 = (-(a - t0 / 2)) / t0 ^ 2 := by
  have hder : HasDerivAt (fun T ↦ (1 - exp (a / t0 - a / T) * √(t0 / T)) / (exp (b / t0 - b / T) * √(t0 / T))) _ t0 :=
    (((((hasDerivAt_const _ a).fun_div (hasDerivAt_id' _) (by positivity)).const_sub (a / t0)).exp.fun_mul (((hasDerivAt_const _ t0).fun_div (hasDerivAt_id' _) (by positivity)).sqrt (by positivity))).const_sub 1).fun_div ((((hasDerivAt_const _ b).fun_div (hasDerivAt_id' _) (by positivity)).const_sub (b / t0)).exp.fun_mul (((hasDerivAt_const _ t0).fun_div (hasDerivAt_id' _) (by positivity)).sqrt (by positivity))) (by positivity)
  rw [hder.deriv]
  simp only [Real.exp_add, Real.exp_sub, Real.exp_neg]
  field_simp
  ring

end ElectronTemperatureAndAddedMetalVapour
